import Mathlib

/-!
# Cobalt buildup on a titanium–cobalt film during plasma etching

A titanium film with cobalt atomic fraction cs is etched in chlorine plasma. Cobalt holds a fraction θ of the surface sites. Titanium leaves at flux w·(1 − θ), where w = nR₀ is the atom density times the etch rate of pure titanium. Cobalt leaves only by ion impact, at flux ys·θ, where ys = YJᵢ is the yield per ion hitting cobalt times the ion flux. Vacated sites are refilled with the bulk composition. The surface is flat, and cobalt neither diffuses, clusters nor redeposits.

With us = cs·w/ys, the steady balances give the coverage us/(1 − cs + us) and the etch rate R₀/(1 − cs + us). For small cs these are approximated by us/(1 + us) and R₀/(1 + us). For both quantities, the ratio of approximate to exact value is (1 − cs + us)/(1 + us).
-/

open Real

namespace CobaltBuildupOnATitaniumCobalt

/-- When the cobalt coverage equals the bulk fraction cs, the arriving cobalt flux (cs times the total removal flux) minus the departing cobalt flux equals cs·(1 − cs)·(w − ys). -/
theorem net_cobalt_flux_at_bulk_coverage (cs ys w : ℝ) (hcs : 0 < cs) (hys : 0 < ys) (hw : 0 < w) :
    cs * (w * (1 - cs) + ys * cs) - ys * cs = cs * (1 - cs) * (w - ys) := by
  ring

/-- One minus the ratio of the small-cs approximation to the exact steady value, for coverage or etch rate, equals cs/(1 + us). -/
theorem relative_shortfall_of_dilute_approximation (cs us : ℝ) (hcs : 0 < cs) (hus : 0 < us) :
    1 - (1 - cs + us) / (1 + us) = cs / (1 + us) := by
  field_simp
  ring

end CobaltBuildupOnATitaniumCobalt
